import Mathlib

/-!
# Bridge-mediated coupling between two oxide traps: level splitting and self-energy slope

An electron is shared by two identical, mutually orthogonal traps D and A in a gate oxide, in a one-electron model with real, normalised orbitals. Eliminating the bridge orbitals between the traps leaves an effective coupling H_eff(E) and adds a self-energy R(E) to each trap energy ε.

In the first theorem, R and H_eff are linearised about E₀ = ε + R(E₀). There gg is H_eff(E₀), taken positive, pp is 1 − dR/dE and qq is dH_eff/dE, also taken positive, both at E₀.

In the second, two equivalent bridge orbitals, orthogonal to each other, each touch both traps. There x is the energy E, eb the energy of both bridge orbitals, hd the trap–bridge Hamiltonian element and sd the trap–bridge overlap, the same for all four contacts.
-/

open Real

namespace BridgeMediatedCouplingBetweenTwoOxide

/-- Half the difference between the level shifts gg/(pp − qq) of D + A and −gg/(pp + qq) of D − A equals gg·pp/(pp² − qq²). -/
theorem half_splitting_of_linearised_levels (gg pp qq : ℝ) (hgg : 0 < gg) (hpp : 0 < pp) (hqq : 0 < qq) (hne : pp - qq ≠ 0)
    (hne1 : pp ^ 2 - qq ^ 2 ≠ 0) :
    (gg / (pp - qq) + gg / (pp + qq)) / 2 = gg * pp / (pp ^ 2 - qq ^ 2) := by
  field_simp
  ring

/-- For the self-energy R(E) = 2(hd − E·sd)²/(E − eb), the factor 1 − dR/dE at E = x equals 1 + 4·sd·(hd − x·sd)/(x − eb) + 2(hd − x·sd)²/(x − eb)², provided x differs from eb. -/
theorem one_sub_self_energy_slope_with_overlap (x eb hd sd : ℝ) (hne : x - eb ≠ 0) (hne1 : (x - eb) ^ 2 ≠ 0) :
    1 - deriv (fun x ↦ 2 * (hd - x * sd) ^ 2 / (x - eb)) x = 1 + 4 * sd * (hd - x * sd) / (x - eb) + 2 * (hd - x * sd) ^ 2 / (x - eb) ^ 2 := by
  have hder : HasDerivAt (fun x ↦ 2 * (hd - x * sd) ^ 2 / (x - eb)) _ x :=
    (((((hasDerivAt_id' _).mul_const sd).const_sub hd).fun_pow 2).const_mul 2).fun_div ((hasDerivAt_id' _).sub_const eb) hne
  rw [hder.deriv]
  field_simp
  ring

end BridgeMediatedCouplingBetweenTwoOxide
